import Mathlib

/-!
# Surface enrichment of polymer in a drying film with composition-dependent diffusivity

A polymer–solvent film on an impermeable substrate thins from h₀ to h at constant evaporation flux e. The polymer fraction φ starts uniform at p0; its mean is φ̄ = p0·exp(y), with y = ln(h₀/h). For diffusivity D(φ), the Péclet number is P = eh/D(φ̄), and b = −d ln D/d ln φ at φ̄. With ξ = height/h, the profile u = φ/φ̄ obeys g·∂u/∂ξ = P(ξu + ∂U/∂y), where g = D(φ)/D(φ̄) and U integrates u from 0 to ξ. The surface enrichment is u(1) − 1. For small P, after start-up, u ≈ 1 + P·u₁ + P²·u₂, taken as given.

In the model law D = D₀·exp(−k(φ − p0)), x is φ, and Petau is P divided by its initial value. For the stationary profile uone, x is ξ and Cq + 10 is an integration constant.
-/

open Real

namespace SurfaceEnrichmentOfPolymerInA

/-- For the exponential diffusivity law, the logarithmic slope −(φ/D)·dD/dφ at polymer fraction φ = x equals k·x. -/
theorem exponential_diffusivity_log_slope (x k p0 : ℝ) (hx : 0 < x) (hk : 0 < k) (hp0 : 0 < p0) :
    (-x) * deriv (fun x ↦ exp ((-k) * (x - p0))) x / exp ((-k) * (x - p0)) = k * x := by
  have hder : HasDerivAt (fun x ↦ exp ((-k) * (x - p0))) _ x :=
    (((hasDerivAt_id' _).sub_const p0).const_mul (-k)).exp
  rw [hder.deriv]
  field_simp

/-- For the exponential diffusivity law, the derivative of the relative Péclet number Petau = exp(−y)·exp(k(φ̄ − p0)) with respect to y is (b − 1)·Petau, where b = k·φ̄ = k·p0·exp(y). -/
theorem peclet_drift_for_exponential_diffusivity (y k p0 Petau : ℝ) (hy : 0 < y) (hk : 0 < k) (hp0 : 0 < p0)
    (ePetau : Petau = exp (-y) * exp (k * (p0 * exp y - p0))) :
    deriv (fun y ↦ exp (-y) * exp (k * (p0 * exp y - p0))) y = (k * p0 * exp y - 1) * Petau := by
  subst ePetau
  have hder : HasDerivAt (fun y ↦ exp (-y) * exp (k * (p0 * exp y - p0))) _ y :=
    (hasDerivAt_id' _).fun_neg.exp.fun_mul ((((hasDerivAt_id' _).exp.const_mul p0).sub_const p0).const_mul k).exp
  rw [hder.deriv]
  ring

/-- Evaluating the profile 1 + P·u₁ + P²·u₂, with u₁ = ξ²/2 − 1/6 and u₂ = (1 + 2b)ξ⁴/12 − bξ²/6 + (4b − 3)/180, at the surface ξ = 1 gives the enrichment (P/3)(1 + P/5 + bP/15). -/
theorem surface_enrichment_of_second_order_profile (b P : ℝ) (hb : 0 < b) (hP : 0 < P) :
    1 + P * (1 ^ 2 / 2 - 1 / 6) + P ^ 2 * ((1 + 2 * b) * 1 ^ 4 / 12 - b * 1 ^ 2 / 6 + (4 * b - 3) / 180) - 1 = P / 3 * (1 + P / 5 + b * P / 15) := by
  ring

/-- Where its denominator is nonzero, the profile u = 1/(Cq + 10 − Pξ²/2) satisfies (1/u)·du/dξ = Pξu at ξ = x > 0. This is the profile equation with g = 1/u and ∂U/∂y = 0. -/
theorem stationary_profile_for_inverse_diffusivity (x P Cq uone : ℝ) (hx : 0 < x) (hP : 0 < P) (hCq : 0 < Cq)
    (hne : Cq + 10 - P * x ^ 2 / 2 ≠ 0) (hne1 : uone ≠ 0)
    (euone : uone = 1 / (Cq + 10 - P * x ^ 2 / 2)) :
    deriv (fun x ↦ 1 / (Cq + 10 - P * x ^ 2 / 2)) x / uone = P * x * uone := by
  subst euone
  have hder : HasDerivAt (fun x ↦ 1 / (Cq + 10 - P * x ^ 2 / 2)) _ x :=
    (hasDerivAt_const _ 1).fun_div (((((hasDerivAt_id' _).fun_pow 2).const_mul P).div_const 2).const_sub (Cq + 10)) hne
  rw [hder.deriv]
  field_simp
  ring

end SurfaceEnrichmentOfPolymerInA
